import Mathlib

/-!
# Trench pinch-off with re-emission: view-factor kernels and first-order corrections to unit sticking

A film grows in a long rectangular trench of width s. Particles from a two-dimensional cosine source fly straight, stick with probability 1−ee, and are otherwise re-emitted by the cosine law. View factors remain those of the bare trench: half the change of sin φ across the emitter, with φ measured from the receiver's normal. z and zp are depths on opposite walls, hh is a wall point's height above the floor, and x a floor point's distance from that wall.

To first order in ee, the flux (direct plus re-emitted) relative to the flat tops is 1/2+ee·G0s on the wall at the mouth, (1−us)/2+ee·Gzs at depth z, and Fbs+ee·Gbs at the floor's centre. Here us stands for z/√(z²+s²); the theorems take us, Fbs, G0s, Gzs and Gbs as given positive numbers. Thickness is proportional to flux. The mouth closes when each wall carries s/2 there.
-/

open Real

namespace TrenchPinchOffWithReEmission

/-- For a point at depth zp on the opposite wall, seen from a wall point at depth z, the derivative of (sin φ)/2 with respect to zp is the kernel s²/(2((zp − z)² + s²)^(3/2)). -/
theorem wall_to_wall_kernel (z zp s : ℝ) (hz : 0 < z) (hzp : 0 < zp) (hs : 0 < s) (hne : √((zp - z) ^ 2 + s ^ 2) ≠ 0)
    (hne1 : 2 * (√((zp - z) ^ 2 + s ^ 2)) ^ 3 ≠ 0) :
    deriv (fun zp ↦ (zp - z) / √((zp - z) ^ 2 + s ^ 2) / 2) zp = s ^ 2 / (2 * (√((zp - z) ^ 2 + s ^ 2)) ^ 3) := by
  have hder : HasDerivAt (fun zp ↦ (zp - z) / √((zp - z) ^ 2 + s ^ 2) / 2) _ zp :=
    (((hasDerivAt_id' _).sub_const z).fun_div (((((hasDerivAt_id' _).sub_const z).fun_pow 2).add_const (s ^ 2)).sqrt (by positivity)) hne).div_const 2
  rw [hder.deriv]
  field_simp
  rw [Real.sq_sqrt (by positivity)]
  ring

/-- For a floor point seen from a wall point, |sin φ| = hh/√(hh² + x²). Minus the derivative of half this quantity with respect to x is the kernel x·hh/(2(x² + hh²)^(3/2)). -/
theorem floor_to_wall_kernel (x hh : ℝ) (hx : 0 < x) (hhh : 0 < hh) :
    -deriv (fun x ↦ hh / √(hh ^ 2 + x ^ 2) / 2) x = x * hh / (2 * (√(x ^ 2 + hh ^ 2)) ^ 3) := by
  have hder : HasDerivAt (fun x ↦ hh / √(hh ^ 2 + x ^ 2) / 2) _ x :=
    ((hasDerivAt_const _ hh).fun_div ((((hasDerivAt_id' _).fun_pow 2).const_add (hh ^ 2)).sqrt (by positivity)) (by positivity)).div_const 2
  rw [hder.deriv]
  ring

/-- For a wall point seen from a floor point, |sin φ| = x/√(hh² + x²). Minus the derivative of half this quantity with respect to hh is the same kernel, x·hh/(2(x² + hh²)^(3/2)). -/
theorem wall_to_floor_kernel (x hh : ℝ) (hx : 0 < x) (hhh : 0 < hh) :
    -deriv (fun hh ↦ x / √(hh ^ 2 + x ^ 2) / 2) hh = x * hh / (2 * (√(x ^ 2 + hh ^ 2)) ^ 3) := by
  have hder : HasDerivAt (fun hh ↦ x / √(hh ^ 2 + x ^ 2) / 2) _ hh :=
    ((hasDerivAt_const _ x).fun_div ((((hasDerivAt_id' _).fun_pow 2).add_const (x ^ 2)).sqrt (by positivity)) (by positivity)).div_const 2
  rw [hder.deriv]
  ring

/-- With the first-order flux at the mouth, the thickness on the flat tops at closure is s/(2(1/2 + ee·G0s)). Its derivative with respect to ee at unit sticking (ee = 0) is −2·s·G0s. -/
theorem closing_thickness_first_order_coefficient (s G0s : ℝ) (hs : 0 < s) (hG0s : 0 < G0s) (hne : 2 * (1 / 2 + 0 * G0s) ≠ 0) :
    deriv (fun ee ↦ s / (2 * (1 / 2 + ee * G0s))) 0 = (-2) * s * G0s := by
  have hder : HasDerivAt (fun ee ↦ s / (2 * (1 / 2 + ee * G0s))) _ 0 :=
    (hasDerivAt_const _ s).fun_div ((((hasDerivAt_id' _).mul_const G0s).const_add (1 / 2)).const_mul 2) (by positivity)
  rw [hder.deriv]
  ring

/-- With the first-order wall fluxes, the void width at depth z at closure has the derivative −2·s·(Gzs − (1 − us)·G0s) with respect to ee at unit sticking (ee = 0). -/
theorem void_width_first_order_coefficient (s G0s Gzs us : ℝ) (hs : 0 < s) (hG0s : 0 < G0s) (hGzs : 0 < Gzs) (hus : 0 < us)
    (hne : 1 / 2 + 0 * G0s ≠ 0) :
    deriv (fun ee ↦ s * (1 - ((1 - us) / 2 + ee * Gzs) / (1 / 2 + ee * G0s))) 0 = (-2) * s * (Gzs - (1 - us) * G0s) := by
  have hder : HasDerivAt (fun ee ↦ s * (1 - ((1 - us) / 2 + ee * Gzs) / (1 / 2 + ee * G0s))) _ 0 :=
    (((((hasDerivAt_id' _).mul_const Gzs).const_add ((1 - us) / 2)).fun_div (((hasDerivAt_id' _).mul_const G0s).const_add (1 / 2)) (by positivity)).const_sub 1).const_mul s
  rw [hder.deriv]
  ring

/-- With the first-order fluxes, the film thickness at the centre of the floor at closure has the derivative s·(Gbs − 2·G0s·Fbs) with respect to ee at unit sticking (ee = 0). -/
theorem floor_thickness_first_order_coefficient (s G0s Fbs Gbs : ℝ) (hs : 0 < s) (hG0s : 0 < G0s) (hFbs : 0 < Fbs) (hGbs : 0 < Gbs)
    (hne : 2 * (1 / 2 + 0 * G0s) ≠ 0) :
    deriv (fun ee ↦ s * (Fbs + ee * Gbs) / (2 * (1 / 2 + ee * G0s))) 0 = s * (Gbs - 2 * G0s * Fbs) := by
  have hder : HasDerivAt (fun ee ↦ s * (Fbs + ee * Gbs) / (2 * (1 / 2 + ee * G0s))) _ 0 :=
    ((((hasDerivAt_id' _).mul_const Gbs).const_add Fbs).const_mul s).fun_div ((((hasDerivAt_id' _).mul_const G0s).const_add (1 / 2)).const_mul 2) (by positivity)
  rw [hder.deriv]
  ring

end TrenchPinchOffWithReEmission
